import Mathlib

/-!
# Temperature slope of the sidewall taper at the passivation threshold

A trench is etched into silicon in a plasma. Vertical ions deepen its floor at constant speed, while an inhibitor film is supplied to the sidewalls at a constant rate and desorbs at a rate that follows the Arrhenius law, whatever its thickness. The film shields the silicon below it, and bare sidewalls do not etch. At and below the threshold temperature, the taper angle from the vertical, in radians, is then arctan(r·(1 − exp(b·(1/X − 1/T)))).

Here T is the absolute temperature, and X is its threshold value, at which desorption balances supply. r is the supply rate (film thickness per time) divided by the etch speed of the floor, and b is the desorption energy divided by Boltzmann's constant. S is the absolute temperature at the zero point of a shifted scale, 273.15 K for Celsius, so T − S is the reading on that scale.
-/

open Real

namespace TemperatureSlopeOfTheSidewallTaper

/-- At the threshold temperature X, the derivative of the taper formula with respect to the absolute temperature T is −r·b/X². -/
theorem deriv_taper_at_threshold (r b X : ℝ) (hr : 0 < r) (hb : 0 < b) (hX : 0 < X) :
    deriv (fun T ↦ arctan (r * (1 - exp (b * (1 / X - 1 / T))))) X = (-r) * b / X ^ 2 := by
  have hder : HasDerivAt (fun T ↦ arctan (r * (1 - exp (b * (1 / X - 1 / T))))) _ X :=
    ((((((hasDerivAt_const _ 1).fun_div (hasDerivAt_id' _) (by positivity)).const_sub (1 / X)).const_mul b).exp.const_sub 1).const_mul r).arctan
  rw [hder.deriv]
  simp
  ring

/-- If readings on a shifted scale such as Celsius replace the absolute temperatures in the exponent, the derivative of the taper formula at the threshold becomes −r·b/(X − S)², provided the threshold is not at the zero point of that scale. -/
theorem deriv_taper_at_threshold_of_shifted_scale (r b X S : ℝ) (hr : 0 < r) (hb : 0 < b) (hX : 0 < X) (hS : 0 < S) (hne : X - S ≠ 0)
    (hne1 : (X - S) ^ 2 ≠ 0) :
    deriv (fun T ↦ arctan (r * (1 - exp (b * (1 / (X - S) - 1 / (T - S)))))) X = (-r) * b / (X - S) ^ 2 := by
  have hder : HasDerivAt (fun T ↦ arctan (r * (1 - exp (b * (1 / (X - S) - 1 / (T - S)))))) _ X :=
    ((((((hasDerivAt_const _ 1).fun_div ((hasDerivAt_id' _).sub_const S) (by positivity)).const_sub (1 / (X - S))).const_mul b).exp.const_sub 1).const_mul r).arctan
  rw [hder.deriv]
  simp
  ring

end TemperatureSlopeOfTheSidewallTaper
